import Mathlib

/-!
# Field scaling of susceptibility and entropy change in a uniaxial ferroelectric

Near the transition temperature Tc, assume a singular free energy h^((2−α)/(βδ)) G(t/h^(1/(βδ))), with t = (T − Tc)/Tc and conjugate field h > 0. The critical exponents α, β, γ, δ are written al, be, ga, de.

In Landau theory, the polarisation P in a field E > 0 obeys E = aτP + bP³, with τ = T − Tc and constants a, b > 0. Set P_E = (E/b)^(1/3) and τ_E = bP_E²/a. Then p = P/P_E > 0 and xp = τ/τ_E satisfy the equation of state xp = 1/p − p². The susceptibility χ = ∂P/∂E obeys 1/(aτ_Eχ) = xp + 3p². The isothermal entropy change from zero field is ΔS = −aP_E²s/2 per volume, where s = p² + xp below Tc.
-/

open Real

namespace FieldScalingOfSusceptibilityAndEntropy

/-- The field exponent (2 − α)/(βδ) of the free energy, lowered by the 1/(βδ) that one temperature derivative removes, equals (1 − α)/(βδ), the field exponent of the entropy change at Tc. -/
theorem entropy_exponent_from_free_energy_exponent (be de al : ℝ) (hbe : 0 < be) (hde : 0 < de) (eal : al = 2 - be * (de + 1)) :
    (2 - al) / (be * de) - 1 / (be * de) = (1 - al) / (be * de) := by
  subst eal
  ring

/-- Given the scaling relations α = 2 − β(δ + 1) and γ = β(δ − 1), with β, δ > 0 and β + γ ≠ 0, the entropy exponent (1 − α)/(βδ) equals 1 + (β − 1)/(β + γ). -/
theorem entropy_exponent_in_terms_of_beta_and_gamma (be de al ga : ℝ) (hbe : 0 < be) (hde : 0 < de) (hne : be + ga ≠ 0)
    (eal : al = 2 - be * (de + 1)) (ega : ga = be * (de - 1)) :
    (1 - al) / (be * de) = 1 + (be - 1) / (be + ga) := by
  subst ega eal
  grind

/-- On the Landau equation of state with p > 0, the reduced inverse susceptibility xp + 3p² equals 1/p + 2p². -/
theorem reduced_inverse_susceptibility_in_terms_of_polarisation (p xp : ℝ) (hp : 0 < p) (exp : xp = 1 / p - p ^ 2) :
    xp + 3 * p ^ 2 = 1 / p + 2 * p ^ 2 := by
  subst exp
  ring

/-- On the Landau equation of state with p > 0, the expression p² + xp, which is the reduced entropy change s below Tc, equals 1/p. -/
theorem reduced_entropy_change_below_tc_eq_inverse_polarisation (p xp : ℝ) (hp : 0 < p) (exp : xp = 1 / p - p ^ 2) :
    p ^ 2 + xp = 1 / p := by
  subst exp
  ring

end FieldScalingOfSusceptibilityAndEntropy
